import Mathlib

/-!
# Matching four voltage laws for the breakdown life of a gate dielectric

The median time to breakdown of an HfO₂ gate dielectric is extrapolated from a stress voltage w to other gate voltages v. Temperature and device area are fixed, and the field is proportional to the gate voltage. Four laws are considered: the logarithm of the life is linear in v (E law), in √v (root-E law), in log v (power law) or in 1/v (1/E law). The functions of v differentiated below are this logarithm without its additive constant. The local voltage exponent is −v times the derivative of the logarithm of the life with respect to v, and n is its prescribed value at v = w. The ratio of gate voltage to stress voltage is x = v/w. Relative to the common life at w, the logarithm of the life is n(1 − x) for the E law and n(1/x − 1) for the 1/E law.
-/

open Real

namespace MatchingFourVoltageLawsForThe

/-- For the E law with voltage coefficient −n/w in the logarithm of the life, the local voltage exponent at the stress voltage is n. -/
theorem e_law_exponent_at_stress_voltage (w n : ℝ) (hw : 0 < w) (hn : 0 < n) :
    (-w) * deriv (fun v ↦ (-n) * v / w) w = n := by
  have hder : HasDerivAt (fun v ↦ (-n) * v / w) _ w :=
    ((hasDerivAt_id' _).const_mul (-n)).div_const w
  rw [hder.deriv]
  field_simp

/-- For the root-E law with coefficient −2n/√w of √v in the logarithm of the life, the local voltage exponent at the stress voltage is n. -/
theorem root_e_law_exponent_at_stress_voltage (w n : ℝ) (hw : 0 < w) (hn : 0 < n) :
    (-w) * deriv (fun v ↦ (-2) * n * √v / √w) w = n := by
  have hder : HasDerivAt (fun v ↦ (-2) * n * √v / √w) _ w :=
    (((hasDerivAt_id' _).sqrt (by positivity)).const_mul ((-2) * n)).div_const (√w)
  rw [hder.deriv]
  grind

/-- For the power law, in which the life varies as (v/w)⁻ⁿ, the local voltage exponent at the stress voltage is n. -/
theorem power_law_exponent_at_stress_voltage (w n : ℝ) (hw : 0 < w) (hn : 0 < n) :
    (-w) * deriv (fun v ↦ (-n) * log (v / w)) w = n := by
  have hder : HasDerivAt (fun v ↦ (-n) * log (v / w)) _ w :=
    (((hasDerivAt_id' _).div_const w).log (by positivity)).const_mul (-n)
  rw [hder.deriv]
  field_simp

/-- For the 1/E law with coefficient nw of 1/v in the logarithm of the life, the local voltage exponent at the stress voltage is n. -/
theorem inverse_e_law_exponent_at_stress_voltage (w n : ℝ) (hw : 0 < w) (hn : 0 < n) :
    (-w) * deriv (fun v ↦ n * w / v) w = n := by
  have hder : HasDerivAt (fun v ↦ n * w / v) _ w :=
    (hasDerivAt_const _ (n * w)).fun_div (hasDerivAt_id' _) (by positivity)
  rw [hder.deriv]
  field_simp
  ring

/-- At the voltage ratio x, the logarithm of the life from the matched 1/E law minus that from the matched E law is n(1 − x)²/x. -/
theorem log_life_difference_inverse_e_and_e_laws (x n : ℝ) (hx : 0 < x) (hn : 0 < n) :
    n * (1 / x - 1) - n * (1 - x) = n * (1 - x) ^ 2 / x := by
  field_simp

end MatchingFourVoltageLawsForThe
